import Mathlib

/-!
# Raman polarisation ratios and the three rotational invariants of the scattering tensor

An isotropic sample shows spontaneous electric-dipole Raman scattering. Its tensor α has isotropic, symmetric traceless and antisymmetric parts α₀δⱼₖ, Sⱼₖ, Aⱼₖ, with averaged invariants aa=a²=⟨|α₀|²⟩, gg=γ²=(3/2)⟨Σ|Sⱼₖ|²⟩ and dd=δ²=(3/2)⟨Σ|Aⱼₖ|²⟩, assumed positive wherever they occur as variables.

Isotropy gives ⟨αⱼₖαₗₘ*⟩ = c1·δⱼₖδₗₘ + c2·δⱼₗδₖₘ + c3·δⱼₘδₖₗ. For unit incident and scattered polarisations e and e′, the signal is proportional to 45(c1·xi+c2+c3·eta), where xi=|e′*·e|² and eta=|e′·e|².

rhoG is the depolarisation ratio ρ=I⊥/I∥ (linear polarisation, observed at 90°). PG is the reversal coefficient P, contra-rotating over co-rotating intensity (circular polarisation, backscattering, rotation sense in the laboratory). NG is N=45a²+7γ²+5δ², proportional to the total signal I∥+I⊥. The expressions for c1, c2, c3, ρ and P in the invariants are hypotheses.

yn0 and yd are the intermediate and final level energies Eₙ and Δ above the initial level; yw is the laser photon energy ħω. Level widths are zero.
-/

open Real

namespace RamanPolarisationRatiosAndTheThree

/-- With c1 = a² − 2γ²/45, c2 = (3γ² + 5δ²)/45 and c3 = (3γ² − 5δ²)/45, and for positive xi and eta, the signal 45(c1·xi + c2 + c3·eta) equals 45a²·xi + γ²(3 + 3·eta − 2·xi) + 5δ²(1 − eta). -/
theorem signal_in_terms_of_invariants (aa gg dd xi eta c1 c2 c3 : ℝ) (haa : 0 < aa) (hgg : 0 < gg) (hdd : 0 < dd)
    (hxi : 0 < xi) (heta : 0 < eta) (ec1 : c1 = aa - 2 * gg / 45)
    (ec2 : c2 = (3 * gg + 5 * dd) / 45) (ec3 : c3 = (3 * gg - 5 * dd) / 45) :
    45 * (c1 * xi + c2 + c3 * eta) = 45 * aa * xi + gg * (3 + 3 * eta - 2 * xi) + 5 * dd * (1 - eta) := by
  subst ec3 ec2 ec1
  ring

/-- The ratio c2/(c1 + c2 + c3) of the perpendicular signal (xi = eta = 0) to the parallel signal (xi = eta = 1) equals ρ = (3γ² + 5δ²)/(45a² + 4γ²). -/
theorem depolarisation_ratio_from_isotropic_coefficients (aa gg dd c1 c2 c3 rhoG : ℝ) (haa : 0 < aa) (hgg : 0 < gg) (hdd : 0 < dd)
    (hne : c1 + c2 + c3 ≠ 0) (ec1 : c1 = aa - 2 * gg / 45)
    (ec2 : c2 = (3 * gg + 5 * dd) / 45) (ec3 : c3 = (3 * gg - 5 * dd) / 45)
    (erhoG : rhoG = (3 * gg + 5 * dd) / (45 * aa + 4 * gg)) :
    c2 / (c1 + c2 + c3) = rhoG := by
  subst erhoG ec3 ec2 ec1
  grind

/-- The ratio (c2 + c3)/(c1 + c2) of the contra-rotating signal (xi = 0, eta = 1) to the co-rotating signal (xi = 1, eta = 0) equals P = 6γ²/(45a² + γ² + 5δ²). -/
theorem reversal_coefficient_from_isotropic_coefficients (aa gg dd PG c1 c2 c3 : ℝ) (haa : 0 < aa) (hgg : 0 < gg) (hdd : 0 < dd)
    (hne : c1 + c2 ≠ 0) (ePG : PG = 6 * gg / (45 * aa + gg + 5 * dd))
    (ec1 : c1 = aa - 2 * gg / 45) (ec2 : c2 = (3 * gg + 5 * dd) / 45)
    (ec3 : c3 = (3 * gg - 5 * dd) / 45) :
    (c2 + c3) / (c1 + c2) = PG := by
  subst ec3 ec2 ec1 ePG
  grind

/-- The difference ρ − 3/4 equals 5(4δ² − 27a²)/(4(45a² + 4γ²)). -/
theorem depolarisation_ratio_minus_three_quarters (aa gg dd rhoG : ℝ) (haa : 0 < aa) (hgg : 0 < gg) (hdd : 0 < dd)
    (erhoG : rhoG = (3 * gg + 5 * dd) / (45 * aa + 4 * gg)) :
    rhoG - 3 / 4 = 5 * (4 * dd - 27 * aa) / (4 * (45 * aa + 4 * gg)) := by
  subst erhoG
  field_simp
  ring

/-- For γ² = 9a² and δ² = 0, the depolarisation ratio is 1/3. -/
theorem depolarisation_one_third_without_antisymmetric_part (aa : ℝ) (haa : 0 < aa) :
    (3 * (9 * aa) + 5 * 0) / (45 * aa + 4 * (9 * aa)) = 1 / 3 := by
  field_simp
  ring

/-- For γ² = 0 and δ² = 3a², the depolarisation ratio is 1/3. -/
theorem depolarisation_one_third_with_antisymmetric_part (aa : ℝ) (haa : 0 < aa) (hne : 45 * aa + 4 * 0 ≠ 0) :
    (3 * 0 + 5 * (3 * aa)) / (45 * aa + 4 * 0) = 1 / 3 := by
  field_simp
  ring

/-- For γ² = 9a² and δ² = 0, the reversal coefficient is 1. -/
theorem reversal_coefficient_one_without_antisymmetric_part (aa : ℝ) (haa : 0 < aa) (hne : 45 * aa + 9 * aa + 5 * 0 ≠ 0) :
    6 * (9 * aa) / (45 * aa + 9 * aa + 5 * 0) = 1 := by
  field_simp
  ring

/-- The isotropic share 45a²/N of the total signal equals 1/(1 + ρ) − 2P/(3(1 + P)). -/
theorem isotropic_share_from_polarisation_ratios (aa gg dd NG PG rhoG : ℝ) (haa : 0 < aa) (hgg : 0 < gg) (hdd : 0 < dd)
    (eNG : NG = 45 * aa + 7 * gg + 5 * dd) (ePG : PG = 6 * gg / (45 * aa + gg + 5 * dd))
    (erhoG : rhoG = (3 * gg + 5 * dd) / (45 * aa + 4 * gg)) :
    1 / (1 + rhoG) - 2 * PG / (3 * (1 + PG)) = 45 * aa / NG := by
  subst erhoG ePG eNG
  field_simp
  ring

/-- The symmetric traceless share 7γ²/N of the total signal equals 7P/(6(1 + P)). -/
theorem symmetric_share_from_reversal_coefficient (aa gg dd NG PG : ℝ) (haa : 0 < aa) (hgg : 0 < gg) (hdd : 0 < dd)
    (eNG : NG = 45 * aa + 7 * gg + 5 * dd) (ePG : PG = 6 * gg / (45 * aa + gg + 5 * dd)) :
    7 * PG / (6 * (1 + PG)) = 7 * gg / NG := by
  subst ePG eNG
  field_simp
  ring

/-- The antisymmetric share 5δ²/N of the total signal equals ρ/(1 + ρ) − P/(2(1 + P)). -/
theorem antisymmetric_share_from_polarisation_ratios (aa gg dd NG PG rhoG : ℝ) (haa : 0 < aa) (hgg : 0 < gg) (hdd : 0 < dd)
    (eNG : NG = 45 * aa + 7 * gg + 5 * dd) (ePG : PG = 6 * gg / (45 * aa + gg + 5 * dd))
    (erhoG : rhoG = (3 * gg + 5 * dd) / (45 * aa + 4 * gg)) :
    rhoG / (1 + rhoG) - PG / (2 * (1 + PG)) = 5 * dd / NG := by
  subst erhoG ePG eNG
  field_simp
  ring

/-- The antisymmetric share 5δ²/N of the total signal equals (2ρ − P(1 − ρ))/(2(1 + ρ)(1 + P)). -/
theorem antisymmetric_share_as_single_fraction (aa gg dd NG PG rhoG : ℝ) (haa : 0 < aa) (hgg : 0 < gg) (hdd : 0 < dd)
    (eNG : NG = 45 * aa + 7 * gg + 5 * dd) (ePG : PG = 6 * gg / (45 * aa + gg + 5 * dd))
    (erhoG : rhoG = (3 * gg + 5 * dd) / (45 * aa + 4 * gg)) :
    (2 * rhoG - PG * (1 - rhoG)) / (2 * (1 + rhoG) * (1 + PG)) = 5 * dd / NG := by
  subst erhoG ePG eNG
  field_simp
  ring

/-- For the Kramers–Heisenberg factors u = 1/(Eₙ − ħω) and v = 1/(Eₙ + ħω − Δ), the ratio of the antisymmetric weight u − v to the symmetric weight u + v equals (2ħω − Δ)/(2Eₙ − Δ), provided no denominator vanishes. -/
theorem antisymmetric_to_symmetric_weight_ratio (yn0 yw yd : ℝ) (hyn0 : 0 < yn0) (hyw : 0 < yw) (hyd : 0 < yd)
    (hne : 1 / (yn0 - yw) + 1 / (yn0 + yw - yd) ≠ 0) (hne1 : yn0 - yw ≠ 0)
    (hne2 : yn0 + yw - yd ≠ 0) (hne3 : 2 * yn0 - yd ≠ 0) :
    (1 / (yn0 - yw) - 1 / (yn0 + yw - yd)) / (1 / (yn0 - yw) + 1 / (yn0 + yw - yd)) = (2 * yw - yd) / (2 * yn0 - yd) := by
  field_simp
  ring

end RamanPolarisationRatiosAndTheThree
